import Mathlib

/-!
# Algebraic steps in the London lower bound on the dispersion coefficient C₆

Two neutral atoms A and B with ns² ¹S ground states, a large distance R apart, interact through dipole–dipole coupling with energy −C₆/R⁶ (atomic units, no retardation or exchange). In perturbation theory, each pair of lines with excitation energies wa and wb contributes to C₆ in proportion to wa·wb/(wa + wb). In the coupled-oscillator model, C₆ is an integral over u of the product of both polarizabilities at imaginary frequency iu; a line of energy w contributes its static polarizability times w²/(w² + u²). Both methods bound C₆ from below by London's expression, evaluated with the full static polarizabilities and the resonance (lowest dipole-allowed) energies.

In the first and third theorems, wa and wb are excitation energies of A and B. In the second, they belong to one atom: wa is its resonance energy and wb the energy of any of its lines. All variables are positive.
-/

open Real

namespace AlgebraicStepsInTheLondonLower

/-- For positive excitation energies, the derivative of the energy factor wa·wb/(wa + wb) with respect to wa, at fixed wb, is wb²/(wa + wb)². -/
theorem deriv_london_energy_factor (wa wb : ℝ) (hwa : 0 < wa) (hwb : 0 < wb) :
    deriv (fun wa ↦ wa * wb / (wa + wb)) wa = wb ^ 2 / (wa + wb) ^ 2 := by
  have hder : HasDerivAt (fun wa ↦ wa * wb / (wa + wb)) _ wa :=
    ((hasDerivAt_id' _).mul_const wb).fun_div ((hasDerivAt_id' _).add_const wb) (by positivity)
  rw [hder.deriv]
  ring

/-- At imaginary frequency iu, the polarizability factor w²/(w² + u²) of a line at w = wb minus that of the resonance line at w = wa equals u²(wb² − wa²)/((wb² + u²)(wa² + u²)). -/
theorem imaginary_frequency_response_factor_difference (u wa wb : ℝ) (hu : 0 < u) (hwa : 0 < wa) (hwb : 0 < wb) :
    wb ^ 2 / (wb ^ 2 + u ^ 2) - wa ^ 2 / (wa ^ 2 + u ^ 2) = u ^ 2 * (wb ^ 2 - wa ^ 2) / ((wb ^ 2 + u ^ 2) * (wa ^ 2 + u ^ 2)) := by
  field_simp
  ring

/-- For distinct positive excitation energies, the expression wa²·wb²/(wb² − wa²) · (π/(2wa) − π/(2wb)), which arises from partial fractions in the integral for C₆, equals π/2 times the energy factor wa·wb/(wa + wb). -/
theorem partial_fraction_expression_eq_half_pi_mul_energy_factor (wa wb : ℝ) (hwa : 0 < wa) (hwb : 0 < wb) (hne : wb ^ 2 - wa ^ 2 ≠ 0) :
    wa ^ 2 * wb ^ 2 / (wb ^ 2 - wa ^ 2) * (π / (2 * wa) - π / (2 * wb)) = π / 2 * wa * wb / (wa + wb) := by
  field_simp
  ring

end AlgebraicStepsInTheLondonLower
